import Mathlib

/-!
# Photon counting in resonance fluorescence: Mandel parameter and twin solutions

A two-level emitter with decay rate gg (γ) is driven on resonance with Rabi frequency o (Ω), in the rotating-wave and Markov approximations. A detector registers each photon independently with probability et (η). Sv, and x in the derivative, denote the saturation parameter S = 2Ω²/γ². All these are positive.

Let f₁, f₂, f₃ be the long-time growth rates of the first three factorial cumulants of the registered count. These results of the master equation are taken as given: the mean count rate r1 is f₁ = ηγS/(2(1+S)), the long-time Mandel parameter Qs is Q = f₂/f₁ = −3ηS/(1+S)², and f₁f₃/f₂² = (8−S)/3. The count variance grows at the rate f₁(1+Q). The emitted light has Mandel parameter Q₀ = −3S/(1+S)². The "twin" of a parameter set has decay rate γS at the same Ω and η, hence saturation parameter 1/S.
-/

open Real

namespace PhotonCountingInResonanceFluorescenceMandel

/-- With S = 2Ω²/γ², the Mandel parameter −3ηS/(1+S)² of the registered counts equals −6ηΩ²γ²/(γ²+2Ω²)². -/
theorem mandel_parameter_in_decay_rate_and_rabi_frequency (gg o et : ℝ) (hgg : 0 < gg) (ho : 0 < o) (het : 0 < et) :
    (-3) * et * (2 * o ^ 2 / gg ^ 2) / (1 + 2 * o ^ 2 / gg ^ 2) ^ 2 = (-6) * et * o ^ 2 * gg ^ 2 / (gg ^ 2 + 2 * o ^ 2) ^ 2 := by
  field_simp
  ring

/-- The expression f₁(1+Q) for the growth rate of the count variance keeps its value when γ is replaced by γS and S by 1/S. -/
theorem twin_has_same_variance_rate (gg et Sv Qs r1 : ℝ) (hgg : 0 < gg) (het : 0 < et) (hSv : 0 < Sv)
    (eQs : Qs = (-3) * et * Sv / (1 + Sv) ^ 2) (er1 : r1 = et * gg * Sv / (2 * (1 + Sv))) :
    et * (gg * Sv) * (1 / Sv) / (2 * (1 + 1 / Sv)) * (1 + (-3) * et * (1 / Sv) / (1 + 1 / Sv) ^ 2) = r1 * (1 + Qs) := by
  subst er1 eQs
  field_simp
  ring

/-- The ratio f₁f₃/f₂² = (8−S)/3 at S, minus its value at the twin's 1/S, equals (1−S)(1+S)/(3S). -/
theorem twin_difference_of_factorial_cumulant_ratio (Sv : ℝ) (hSv : 0 < Sv) :
    (8 - Sv) / 3 - (8 - 1 / Sv) / 3 = (1 - Sv) * (1 + Sv) / (3 * Sv) := by
  field_simp
  ring

/-- For S > 0, the derivative of Q₀ = −3S/(1+S)² with respect to the saturation parameter S is 3(S−1)/(1+S)³. -/
theorem emitted_mandel_parameter_derivative_in_saturation (x : ℝ) (hx : 0 < x) :
    deriv (fun x ↦ (-3) * x / (1 + x) ^ 2) x = 3 * (x - 1) / (1 + x) ^ 3 := by
  have hder : HasDerivAt (fun x ↦ (-3) * x / (1 + x) ^ 2) _ x :=
    ((hasDerivAt_id' _).const_mul (-3)).fun_div (((hasDerivAt_id' _).const_add 1).fun_pow 2) (by positivity)
  rw [hder.deriv]
  field_simp
  ring

end PhotonCountingInResonanceFluorescenceMandel
